import Mathlib

/-!
# Growth rate and time shift in linear-parabolic oxidation with a thickness offset

An oxide layer grows from the thickness x0 at time zero to the thickness xt at time t. Its thickness x obeys the linear-parabolic law x² − x0² + A(x − x0) = Bt, where B is the parabolic constant and B/A the linear constant, so A is a length. Every thickness reading, the initial one included, is too large by the constant offset d. The readings therefore follow a law of the same form, with x0 + d in place of x0 and A − 2d in place of A. Written as x² + Ax = B(t + τ), the law has the time shift τ = (x0² + A·x0)/B.
-/

open Real

namespace GrowthRateAndTimeShiftIn

/-- The time derivative of the oxide thickness, given as an explicit function of time, is B/(A + 2xt). -/
theorem growth_rate_of_oxide_thickness (A B x0 t xt : ℝ) (hA : 0 < A) (hB : 0 < B) (hx0 : 0 < x0) (ht : 0 < t)
    (hne : A + 2 * xt ≠ 0) (ext : xt = (-A) / 2 + √((A + 2 * x0) ^ 2 / 4 + B * t)) :
    deriv (fun t ↦ (-A) / 2 + √((A + 2 * x0) ^ 2 / 4 + B * t)) t = B / (A + 2 * xt) := by
  subst ext
  have hder : HasDerivAt (fun t ↦ (-A) / 2 + √((A + 2 * x0) ^ 2 / 4 + B * t)) _ t :=
    ((((hasDerivAt_id' _).const_mul B).const_add ((A + 2 * x0) ^ 2 / 4)).sqrt (by positivity)).const_add ((-A) / 2)
  rw [hder.deriv]
  ring

/-- The time shift obtained from the offset readings minus the true time shift is d(A − d)/B. -/
theorem time_shift_change_from_thickness_offset (A B d x0 : ℝ) (hA : 0 < A) (hB : 0 < B) (hd : 0 < d) (hx0 : 0 < x0) :
    ((x0 + d) ^ 2 + (A - 2 * d) * (x0 + d)) / B - (x0 ^ 2 + A * x0) / B = d * (A - d) / B := by
  ring

end GrowthRateAndTimeShiftIn
